import Mathlib

/-!
# Electrostatic force and energy balance of a charge-driven parallel-plate actuator

A movable plate on a linear spring of stiffness k starts from rest and travels a distance x towards a fixed plate across a rest gap g. A fixed total charge q is shared between the plates, with rest capacitance C₀, and a constant parallel parasitic capacitance p·C₀. Fringing fields are left out.

The travel is written as u = x/g or as s = x/(b·g) with b = 1 + 1/p. The charge enters through β = q²·p/(2·C₀·k·g²·(1 + p)³). With time in units of √(m/k), where m is the moving mass, the undamped motion obeys s̈ + s = β/(1 − s)². Energies written in s are in units of k·(b·g)².
-/

open Real

namespace ElectrostaticForceAndEnergyBalanceOf

/-- The negative derivative with respect to u of the electrostatic energy, in units of q²/(2·C₀), is 1/(1 + p − p·u)². This is the attractive force in units of q²/(2·C₀·g). -/
theorem electrostatic_force_eq_neg_deriv_energy (u p : ℝ) (hu : 0 < u) (hp : 0 < p) (hne : 1 + p * (1 - u) ≠ 0)
    (hne1 : (1 + p - p * u) ^ 2 ≠ 0) :
    -deriv (fun u ↦ (1 - u) / (1 + p * (1 - u))) u = 1 / (1 + p - p * u) ^ 2 := by
  have hder : HasDerivAt (fun u ↦ (1 - u) / (1 + p * (1 - u))) _ u :=
    ((hasDerivAt_id' _).const_sub 1).fun_div ((((hasDerivAt_id' _).const_sub 1).const_mul p).const_add 1) hne
  rw [hder.deriv]
  ring

/-- For β = s(1 − s)², the value that makes s an equilibrium, the electrostatic work done from the rest position to s minus the spring energy at s equals s²(1/2 − s). -/
theorem work_minus_spring_energy_at_equilibrium (s : ℝ) (hs : 0 < s) (hne : 1 - s ≠ 0) :
    s * (1 - s) ^ 2 * s / (1 - s) - s ^ 2 / 2 = s ^ 2 * (1 / 2 - s) := by
  field_simp
  ring

/-- For β = 1/8, the squared speed that the undamped energy balance gives at travel s, s/(4(1 − s)) − s², equals s(1 − 2s)²/(4(1 − s)). -/
theorem undamped_speed_sq_at_beta_one_eighth (s : ℝ) (hs : 0 < s) (hne : 4 * (1 - s) ≠ 0) :
    s / (4 * (1 - s)) - s ^ 2 = s * (1 - 2 * s) ^ 2 / (4 * (1 - s)) := by
  grind

end ElectrostaticForceAndEnergyBalanceOf
